import Mathlib

/-!
# Sideband cooling of a trapped two-level atom: rate equation and stationary vibrational number

A harmonically trapped two-level atom (trap frequency nu, decay rate Gm) is weakly laser-driven in the Lamb–Dicke regime (Rabi frequency Om, detuning Dl, negative for red); frequencies are angular. eta and etae are the absorption and emission Lamb–Dicke parameters, chi the dipole's angle to the motion axis, xi the emitted photons' mean squared direction cosine along it.

Assumed second-order rates: n→n−1 at n·am, n→n+1 at (n+1)·ap (am, ap also written Am, Ap). pa, pb, pc, pd are the populations of levels 0–3, higher levels being empty; pdot0,…,pdot4 are time derivatives of populations 0–4. nt is the mean vibrational number at time tt, nz its initial value.

The stationary mean Ap/(Am−Ap) is taken in explicit form, with bb = xi·etae²/eta², ee = Gm/(2·nu), ss = −Dl/nu. nred is its value at Dl = −nu; ns = ((ss−1)²+ee²)·Gs, with Gs = [1+bb·((1+ss)²+ee²)/(ss²+ee²)]/(4·ss).
-/

open Real

namespace SidebandCoolingOfATrappedTwo

/-- When only levels 0 to 3 are occupied, the rates of change of the populations of levels 1 to 4 add up to minus that of level 0. -/
theorem total_population_conserved_with_four_occupied_levels (am ap pa pb pc pd pdot0 pdot1 pdot2 pdot3 pdot4 : ℝ) (ham : 0 < am) (hap : 0 < ap)
    (hpa : 0 < pa) (hpb : 0 < pb) (hpc : 0 < pc) (hpd : 0 < pd)
    (epdot0 : pdot0 = am * pb - ap * pa)
    (epdot1 : pdot1 = am * (2 * pc - pb) + ap * (pa - 2 * pb))
    (epdot2 : pdot2 = am * (3 * pd - 2 * pc) + ap * (2 * pb - 3 * pc))
    (epdot3 : pdot3 = (-3) * am * pd + ap * (3 * pc - 4 * pd)) (epdot4 : pdot4 = 4 * ap * pd) :
    pdot1 + pdot2 + pdot3 + pdot4 = -pdot0 := by
  subst epdot4 epdot3 epdot2 epdot1 epdot0
  ring

/-- When only levels 0 to 3 are occupied, the rate of change of Σ n·pₙ, with pₙ the population of level n, equals −(am − ap) times that sum plus ap times the total population. -/
theorem mean_vibrational_number_rate_with_four_occupied_levels (am ap pa pb pc pd pdot1 pdot2 pdot3 pdot4 : ℝ) (ham : 0 < am) (hap : 0 < ap)
    (hpa : 0 < pa) (hpb : 0 < pb) (hpc : 0 < pc) (hpd : 0 < pd)
    (epdot1 : pdot1 = am * (2 * pc - pb) + ap * (pa - 2 * pb))
    (epdot2 : pdot2 = am * (3 * pd - 2 * pc) + ap * (2 * pb - 3 * pc))
    (epdot3 : pdot3 = (-3) * am * pd + ap * (3 * pc - 4 * pd)) (epdot4 : pdot4 = 4 * ap * pd) :
    pdot1 + 2 * pdot2 + 3 * pdot3 + 4 * pdot4 = (-(am - ap)) * (pb + 2 * pc + 3 * pd) + ap * (pa + pb + pc + pd) := by
  subst epdot4 epdot3 epdot2 epdot1
  ring

/-- With Am and Ap each the sum of a sideband term and the same emission-recoil term, the cooling rate Am − Ap equals −16·eta²·Om²·Gm·Dl·nu / [(4(Dl + nu)² + Gm²)(4(Dl − nu)² + Gm²)]. -/
theorem cooling_rate_closed_form (nu Gm Om eta etae Dl chi xi Am Ap : ℝ) (hnu : 0 < nu) (hGm : 0 < Gm) (hOm : 0 < Om)
    (heta : 0 < eta) (hetae : 0 < etae) (hne : 4 * (Dl + nu) ^ 2 + Gm ^ 2 ≠ 0)
    (hne1 : 4 * Dl ^ 2 + Gm ^ 2 ≠ 0) (hne2 : 4 * (Dl - nu) ^ 2 + Gm ^ 2 ≠ 0)
    (hne3 : (4 * (Dl + nu) ^ 2 + Gm ^ 2) * (4 * (Dl - nu) ^ 2 + Gm ^ 2) ≠ 0)
    (exi : xi = (2 - (cos chi) ^ 2) / 5)
    (eAm : Am = eta ^ 2 * Om ^ 2 * Gm / (4 * (Dl + nu) ^ 2 + Gm ^ 2) + xi * etae ^ 2 * Om ^ 2 * Gm / (4 * Dl ^ 2 + Gm ^ 2))
    (eAp : Ap = eta ^ 2 * Om ^ 2 * Gm / (4 * (Dl - nu) ^ 2 + Gm ^ 2) + xi * etae ^ 2 * Om ^ 2 * Gm / (4 * Dl ^ 2 + Gm ^ 2)) :
    Am - Ap = (-16) * eta ^ 2 * Om ^ 2 * Gm * Dl * nu / ((4 * (Dl + nu) ^ 2 + Gm ^ 2) * (4 * (Dl - nu) ^ 2 + Gm ^ 2)) := by
  subst eAp eAm exi
  field_simp
  ring

/-- For am ≠ ap, the function nt = ap/(am − ap) + (nz − ap/(am − ap))·exp(−(am − ap)·tt) satisfies the cooling equation d(nt)/d(tt) = −(am − ap)·nt + ap. -/
theorem exponential_solves_cooling_equation (am ap tt nz nt : ℝ) (ham : 0 < am) (hap : 0 < ap) (htt : 0 < tt) (hnz : 0 < nz)
    (hne : am - ap ≠ 0)
    (ent : nt = ap / (am - ap) + (nz - ap / (am - ap)) * exp ((-(am - ap)) * tt)) :
    deriv (fun tt ↦ ap / (am - ap) + (nz - ap / (am - ap)) * exp ((-(am - ap)) * tt)) tt = (-(am - ap)) * nt + ap := by
  subst ent
  have hder : HasDerivAt (fun tt ↦ ap / (am - ap) + (nz - ap / (am - ap)) * exp ((-(am - ap)) * tt)) _ tt :=
    (((hasDerivAt_id' _).const_mul (-(am - ap))).exp.const_mul (nz - ap / (am - ap))).const_add (ap / (am - ap))
  rw [hder.deriv]
  field_simp
  ring

/-- On the first red sideband, Dl = −nu, the expression for the stationary mean vibrational number reduces to (ee²/4)·[1 + bb·(4 + ee²)/(1 + ee²)]. -/
theorem stationary_mean_on_red_sideband (nu bb ee nred : ℝ) (hnu : 0 < nu) (hbb : 0 < bb) (hee : 0 < ee)
    (hne : (-16) * (-nu) * nu ≠ 0) (hne1 : 4 * (-nu) ^ 2 + (2 * nu * ee) ^ 2 ≠ 0)
    (enred : nred = (4 * ((-nu) + nu) ^ 2 + (2 * nu * ee) ^ 2) / ((-16) * (-nu) * nu) * (1 + bb * (4 * ((-nu) - nu) ^ 2 + (2 * nu * ee) ^ 2) / (4 * (-nu) ^ 2 + (2 * nu * ee) ^ 2))) :
    nred = ee ^ 2 / 4 * (1 + bb * (4 + ee ^ 2) / (1 + ee ^ 2)) := by
  subst enred
  field_simp
  ring

/-- On the first red sideband, the expression for the stationary mean vibrational number equals the leading term ee²·(bb + 1/4) minus the correction 3·bb·ee⁴/(4(1 + ee²)). -/
theorem red_sideband_mean_as_leading_term_minus_correction (nu bb ee nred : ℝ) (hnu : 0 < nu) (hbb : 0 < bb) (hee : 0 < ee)
    (hne : (-16) * (-nu) * nu ≠ 0) (hne1 : 4 * (-nu) ^ 2 + (2 * nu * ee) ^ 2 ≠ 0)
    (enred : nred = (4 * ((-nu) + nu) ^ 2 + (2 * nu * ee) ^ 2) / ((-16) * (-nu) * nu) * (1 + bb * (4 * ((-nu) - nu) ^ 2 + (2 * nu * ee) ^ 2) / (4 * (-nu) ^ 2 + (2 * nu * ee) ^ 2))) :
    nred = ee ^ 2 * (bb + 1 / 4) - 3 * bb * ee ^ 4 / (4 * (1 + ee ^ 2)) := by
  subst enred
  field_simp
  ring

/-- At the red detuning Dl = −ss·nu with ss > 0, the expression for the stationary mean vibrational number factors as ((ss − 1)² + ee²)·Gs. -/
theorem stationary_mean_in_scaled_detuning (nu bb ee ss Gs ns : ℝ) (hnu : 0 < nu) (hbb : 0 < bb) (hee : 0 < ee) (hss : 0 < ss)
    (hne : (-16) * ((-ss) * nu) * nu ≠ 0)
    (hne1 : 4 * ((-ss) * nu) ^ 2 + (2 * nu * ee) ^ 2 ≠ 0)
    (eGs : Gs = (1 + bb * ((1 + ss) ^ 2 + ee ^ 2) / (ss ^ 2 + ee ^ 2)) / (4 * ss))
    (ens : ns = ((ss - 1) ^ 2 + ee ^ 2) * Gs) :
    (4 * ((-ss) * nu + nu) ^ 2 + (2 * nu * ee) ^ 2) / ((-16) * ((-ss) * nu) * nu) * (1 + bb * (4 * ((-ss) * nu - nu) ^ 2 + (2 * nu * ee) ^ 2) / (4 * ((-ss) * nu) ^ 2 + (2 * nu * ee) ^ 2)) = ns := by
  subst ens eGs
  field_simp
  ring

/-- At ss = 1 and ee = 0, the factor Gs of the stationary mean vibrational number takes the value bb + 1/4. -/
theorem factor_gs_on_red_sideband_at_zero_linewidth (bb : ℝ) (hbb : 0 < bb) (hne : 1 ^ 2 + 0 ^ 2 ≠ 0) :
    (1 + bb * ((1 + 1) ^ 2 + 0 ^ 2) / (1 ^ 2 + 0 ^ 2)) / (4 * 1) = bb + 1 / 4 := by
  ring

end SidebandCoolingOfATrappedTwo
